import Mathlib

/-!
# A wafer bent by a tensile film: Stoney curvature, cylinder energy and membrane forces

A circular wafer with a free edge is modelled as an isotropic elastic plate with radius a, thickness t, Young's modulus Y, Poisson ratio nu and bending stiffness D = Y·t³/(12(1 − nu²)). Curvatures are uniform and slopes small. A film on one face adds no stiffness and exerts a constant tensile force per length f, hence a moment per length M = f·t/2. The curvature of linear plate theory, g, satisfies M = D(1 + nu)·g. A cylinder of curvature k has energy per area D·k²/2 − M·k, up to a constant. The principal membrane forces per length of film plus wafer are n1 and n2; e1 and e2 are the wafer's mid-plane strains. K is the Gaussian curvature, r the distance from the centre, and Nr the total radial membrane force per length. The quantities a, t, Y, nu, f, g, n1, n2, K and r are taken positive.
-/

open Real

namespace AWaferBentByATensile

/-- The curvature of linear plate theory, the film moment f·t/2 divided by D(1 + nu), equals Stoney's expression 6f(1 − nu)/(Y·t²). -/
theorem linear_curvature_eq_stoney_formula (t Y nu f D : ℝ) (ht : 0 < t) (hY : 0 < Y) (hnu : 0 < nu) (hf : 0 < f)
    (hne : 12 * (1 - nu ^ 2) ≠ 0) (hne1 : D * (1 + nu) ≠ 0)
    (eD : D = Y * t ^ 3 / (12 * (1 - nu ^ 2))) :
    f * t / 2 / (D * (1 + nu)) = 6 * f * (1 - nu) / (Y * t ^ 2) := by
  subst eD
  field_simp
  ring

/-- Under the film moment D(1 + nu)·g, the energy per area of a cylinder of curvature g minus that of a cylinder of curvature (1 + nu)·g equals nu²·D·g²/2. -/
theorem cylinder_excess_energy_at_linear_curvature (t Y nu g D : ℝ) (ht : 0 < t) (hY : 0 < Y) (hnu : 0 < nu) (hg : 0 < g)
    (hne : 12 * (1 - nu ^ 2) ≠ 0) (eD : D = Y * t ^ 3 / (12 * (1 - nu ^ 2))) :
    Y * t ^ 3 / (12 * (1 - nu ^ 2)) / 2 * g ^ 2 - Y * t ^ 3 / (12 * (1 - nu ^ 2)) * (1 + nu) * g * g - (Y * t ^ 3 / (12 * (1 - nu ^ 2)) / 2 * ((1 + nu) * g) ^ 2 - Y * t ^ 3 / (12 * (1 - nu ^ 2)) * (1 + nu) * g * ((1 + nu) * g)) = nu ^ 2 * D * g ^ 2 / 2 := by
  subst eD
  ring

/-- If the strains e1 and e2 follow from Hooke's law for the forces n1 − f and n2 − f carried by the wafer, its stretching energy per area plus the film's mid-plane work f(e1 + e2) equals (n1² + n2² − 2·nu·n1·n2)/(2Y·t) − (1 − nu)f²/(Y·t). -/
theorem stretching_energy_plus_film_work_in_total_membrane_forces (t Y nu f n1 n2 e1 e2 : ℝ) (ht : 0 < t) (hY : 0 < Y) (hnu : 0 < nu) (hf : 0 < f)
    (hn1 : 0 < n1) (hn2 : 0 < n2) (ee1 : e1 = (n1 - f - nu * (n2 - f)) / (Y * t))
    (ee2 : e2 = (n2 - f - nu * (n1 - f)) / (Y * t)) :
    ((n1 - f) * e1 + (n2 - f) * e2) / 2 + f * (e1 + e2) = (n1 ^ 2 + n2 ^ 2 - 2 * nu * n1 * n2) / (2 * Y * t) - (1 - nu) * f ^ 2 / (Y * t) := by
  subst ee2 ee1
  ring

/-- For the Airy function Φ(r) = −Y·t·K·(a² − r²)²/64, the derivative with respect to r divided by r equals the radial membrane force Nr = Y·t·K·(a² − r²)/16. -/
theorem radial_membrane_force_from_airy_function (r a t Y K Nr : ℝ) (hr : 0 < r) (ha : 0 < a) (ht : 0 < t) (hY : 0 < Y) (hK : 0 < K)
    (eNr : Nr = Y * t * K / 16 * (a ^ 2 - r ^ 2)) :
    deriv (fun r ↦ (-Y) * t * K / 64 * (a ^ 2 - r ^ 2) ^ 2) r / r = Nr := by
  subst eNr
  have hder : HasDerivAt (fun r ↦ (-Y) * t * K / 64 * (a ^ 2 - r ^ 2) ^ 2) _ r :=
    ((((hasDerivAt_id' _).fun_pow 2).const_sub (a ^ 2)).fun_pow 2).const_mul ((-Y) * t * K / 64)
  rw [hder.deriv]
  field_simp
  ring

end AWaferBentByATensile
